import Mathlib

/-!
# Curvature, stress and energy of two wafers bonded on a curved chuck

Two elastic (001) wafers of one cubic crystal, with biaxial modulus M and thicknesses a (wafer 1) and b (wafer 2), slip freely on a spherical chuck of curvature k₀, then are bonded and released. Write H=a+b, t=a/b, xs=a/H, σ₀=Mk₀H/2. In the linear limit the pair retains curvature fs·k₀, with fs=3ab/H², and the stress in wafer i at height z above the stack's mid-plane is Mk₀(zᵢ−fs·z), with z₁=b/2, z₂=−a/2.

Beyond this limit, for uniform curvature along the cube axes, the scaled shape-dependent energy is Φ=(ms−p)²+gs·es²+(ms²−es²)²/2. Here ms and es are the mean and half-difference of the principal curvatures and p is fs·k₀, all divided by one characteristic curvature; gs=(C₁₁−C₁₂)/M.

In the first theorem only, a and b are strains: εxx=a+b, εyy=a−b; ezz is εzz, and ca, cb are the elastic constants C₁₁, C₁₂.
-/

open Real

namespace CurvatureStressAndEnergyOfTwo

/-- With the plane-stress value ezz = −2C₁₂a/C₁₁, the elastic energy density of a cubic crystal with normal strains a + b, a − b and ezz and no shear strain is Ma² + (C₁₁ − C₁₂)b², where M = C₁₁ + C₁₂ − 2C₁₂²/C₁₁. -/
theorem plane_stress_energy_density (a b ca cb ezz : ℝ) (ha : 0 < a) (hb : 0 < b) (hca : 0 < ca) (hcb : 0 < cb)
    (eezz : ezz = (-2) * cb * a / ca) :
    ca * ((a + b) ^ 2 + (a - b) ^ 2 + ezz ^ 2) / 2 + cb * ((a + b) * (a - b) + 2 * a * ezz) = (ca + cb - 2 * cb ^ 2 / ca) * a ^ 2 + (ca - cb) * b ^ 2 := by
  subst eezz
  field_simp
  ring

/-- The retained fraction fs equals 1 − (a³ + b³)/H³, that is, one minus the ratio of the bending stiffness of the sliding pair to that of the bonded plate. -/
theorem retained_fraction_eq_one_sub_stiffness_ratio (a b fs : ℝ) (ha : 0 < a) (hb : 0 < b) (efs : fs = 3 * a * b / (a + b) ^ 2) :
    1 - (a ^ 3 + b ^ 3) / (a + b) ^ 3 = fs := by
  subst efs
  field_simp
  ring

/-- H³·fs·(1 − fs) equals fs·(a³ + b³). Multiplied by Mk₀²/12, these are the energy per unit area stored after release in the linear limit and the fraction fs of the bending energy on the chuck. -/
theorem stored_energy_eq_retained_fraction_of_bending_energy (a b fs : ℝ) (ha : 0 < a) (hb : 0 < b) (efs : fs = 3 * a * b / (a + b) ^ 2) :
    (a + b) ^ 3 * fs * (1 - fs) = fs * (a ^ 3 + b ^ 3) := by
  subst efs
  field_simp
  ring

/-- The retained fraction equals (3/4)(1 − δ²), where δ = (b − a)/H is the relative thickness difference. -/
theorem retained_fraction_in_terms_of_thickness_difference (a b fs : ℝ) (ha : 0 < a) (hb : 0 < b) (efs : fs = 3 * a * b / (a + b) ^ 2) :
    fs = 3 * (1 - ((b - a) / (a + b)) ^ 2) / 4 := by
  subst efs
  field_simp
  ring

/-- The local scaling exponent of the retained fraction 3t/(1 + t)², that is, t times the derivative of its logarithm with respect to the thickness ratio t, is (1 − t)/(1 + t). -/
theorem retained_fraction_scaling_exponent (t : ℝ) (ht : 0 < t) :
    t * deriv (fun t ↦ log (3 * t / (1 + t) ^ 2)) t = (1 - t) / (1 + t) := by
  have hder : HasDerivAt (fun t ↦ log (3 * t / (1 + t) ^ 2)) _ t :=
    (((hasDerivAt_id' _).const_mul 3).fun_div (((hasDerivAt_id' _).const_add 1).fun_pow 2) (by positivity)).log (by positivity)
  rw [hder.deriv]
  field_simp
  ring

/-- In the linear limit, the residual stress on the outer face of wafer 1, at z = H/2, is (1 − xs)(1 − 3xs) in units of σ₀. -/
theorem residual_stress_wafer_one_outer_face (a b fs xs : ℝ) (ha : 0 < a) (hb : 0 < b) (efs : fs = 3 * a * b / (a + b) ^ 2)
    (exs : xs = a / (a + b)) :
    (b / 2 - fs * (a + b) / 2) / ((a + b) / 2) = (1 - xs) * (1 - 3 * xs) := by
  subst exs efs
  field_simp
  ring

/-- In the linear limit, the residual stress on the bonded face of wafer 1, at z = (b − a)/2, is (1 − xs)(1 − 3xs + 6xs²) in units of σ₀. -/
theorem residual_stress_wafer_one_bonded_face (a b fs xs : ℝ) (ha : 0 < a) (hb : 0 < b) (efs : fs = 3 * a * b / (a + b) ^ 2)
    (exs : xs = a / (a + b)) :
    (b / 2 - fs * (b - a) / 2) / ((a + b) / 2) = (1 - xs) * (1 - 3 * xs + 6 * xs ^ 2) := by
  subst exs efs
  field_simp
  ring

/-- In the linear limit, the residual stress on the bonded face of wafer 2, at z = (b − a)/2, is −xs(4 − 9xs + 6xs²) in units of σ₀. -/
theorem residual_stress_wafer_two_bonded_face (a b fs xs : ℝ) (ha : 0 < a) (hb : 0 < b) (efs : fs = 3 * a * b / (a + b) ^ 2)
    (exs : xs = a / (a + b)) :
    ((-a) / 2 - fs * (b - a) / 2) / ((a + b) / 2) = (-xs) * (4 - 9 * xs + 6 * xs ^ 2) := by
  subst exs efs
  field_simp
  ring

/-- In the linear limit, the residual stress on the outer face of wafer 2, at z = −H/2, is xs(2 − 3xs) in units of σ₀. -/
theorem residual_stress_wafer_two_outer_face (a b fs xs : ℝ) (ha : 0 < a) (hb : 0 < b) (efs : fs = 3 * a * b / (a + b) ^ 2)
    (exs : xs = a / (a + b)) :
    ((-a) / 2 + fs * (a + b) / 2) / ((a + b) / 2) = xs * (2 - 3 * xs) := by
  subst exs efs
  field_simp
  ring

/-- On the spherical branch, where es = 0 and p = ms + ms³, the energy Φ equals ms⁶ + ms⁴/2. -/
theorem energy_on_spherical_branch (gs ms : ℝ) (hgs : 0 < gs) (hms : 0 < ms) :
    (ms - (ms + ms ^ 3)) ^ 2 + gs * 0 ^ 2 + (ms ^ 2 - 0 ^ 2) ^ 2 / 2 = ms ^ 6 + ms ^ 4 / 2 := by
  ring

/-- On the branch with unequal principal curvatures, where ms = √(gs + es²) and p = (1 + gs)·ms, the energy Φ equals gs(1 + gs)(gs + es²) − gs²/2. -/
theorem energy_on_bifurcated_branch (gs es : ℝ) (hgs : 0 < gs) (hes : 0 < es) :
    (√(gs + es ^ 2) - (1 + gs) * √(gs + es ^ 2)) ^ 2 + gs * es ^ 2 + ((√(gs + es ^ 2)) ^ 2 - es ^ 2) ^ 2 / 2 = gs * (1 + gs) * (gs + es ^ 2) - gs ^ 2 / 2 := by
  field_simp
  rw [Real.sq_sqrt (by positivity)]
  ring

end CurvatureStressAndEnergyOfTwo
